import Mathlib

/-!
# Hot-spot underestimate by a temperature sensor on a cooled sheet

A sheet conducts heat along one direction and loses it to a cooled base. Its steady temperature rise u obeys kt·u″ − h·u + q = 0, with heat flux 0 ≤ q ≤ qₘ. A peak lies at the origin, with u′(0) = 0, and a sensor at distance x. The decay length is L = √(kt/h).

In the theorems, cond is the sheet conductance kt (conductivity times thickness), loss is the loss coefficient h, and flux is the cap qₘ, so √(loss/cond) = 1/L. The rise at the sensor is reading and the rise at the peak is peak; qs stands for qₘ/h and cc for cosh(x/L). All are taken positive.

The fully heated comparison profile at position ξ is v(ξ) = qₘ/h − (qₘ/h − reading)·cosh(ξ/L)/cosh(x/L). The underestimate, peak − reading, has a peak-based limit (qs − peak)(cc − 1) and a reading-based limit (qs − reading)(1 − 1/cc).
-/

open Real

namespace HotSpotUnderestimateByATemperature

/-- At the sensor position ξ = x, the fully heated comparison profile equals the sensor reading. -/
theorem fully_heated_profile_equals_reading_at_sensor (x cond loss flux reading : ℝ) (hx : 0 < x) (hcond : 0 < cond) (hloss : 0 < loss)
    (hflux : 0 < flux) (hreading : 0 < reading) :
    flux / loss - (flux / loss - reading) * cosh (x * √(loss / cond)) / cosh (x * √(loss / cond)) = reading := by
  field_simp
  ring

/-- If the reading lies below the peak by exactly the peak-based limit (qs − peak)(cc − 1), the reading-based limit equals the peak-based limit. -/
theorem underestimate_limits_agree_when_peak_based_limit_attained (peak qs cc : ℝ) (hpeak : 0 < peak) (hqs : 0 < qs) (hcc : 0 < cc) :
    (qs - (peak - (qs - peak) * (cc - 1))) * (1 - 1 / cc) = (qs - peak) * (cc - 1) := by
  field_simp
  ring

end HotSpotUnderestimateByATemperature
